import Mathlib

/-!
# Effective tunnel barrier with conserved in-plane wave vector

An electron tunnels from a channel subband through a flat interface into an oxide, keeping its in-plane wave vector. The oxide has a constant band edge and a parabolic, isotropic band with its minimum at zero in-plane wave vector. The squared decay constant of the wave function in the oxide is then 2·ms·(barrier height − electron energy)/hb² plus the squared in-plane wave number.

Here hb is the reduced Planck constant and ms the oxide mass. For a parabolic subband centred at zero, ks is the in-plane wave number, ps the in-plane channel mass, fs the oxide band edge and Ezs the energy of the subband bottom. For a valley with its minimum at the wave vector (ks0, 0), bs is the barrier seen from that minimum, (qx, qy) the wave vector measured from it, and es the energy above it, equal for opposite (qx, qy).
-/

open Real

namespace EffectiveTunnelBarrierWithConservedIn

/-- The squared decay constant at total energy Ezs + E∥, with in-plane energy E∥ = hb²·ks²/(2·ps), equals 2·ms/hb² times the effective barrier fs − Ezs − (1 − ps/ms)·E∥. -/
theorem decay_constant_sq_eq_effective_barrier (ks hb ms ps fs Ezs : ℝ) (hks : 0 < ks) (hhb : 0 < hb) (hms : 0 < ms) (hps : 0 < ps)
    (hfs : 0 < fs) (hEzs : 0 < Ezs) :
    2 * ms * (fs - Ezs - hb ^ 2 * ks ^ 2 / (2 * ps)) / hb ^ 2 + ks ^ 2 = 2 * ms / hb ^ 2 * (fs - Ezs - (1 - ps / ms) * hb ^ 2 * ks ^ 2 / (2 * ps)) := by
  field_simp
  ring

/-- For the displaced valley, the mean of the squared decay constants at (qx, qy) and (−qx, −qy) equals the value for a valley centred at zero with the same bs, es and (qx, qy), plus ks0². -/
theorem displaced_valley_mean_decay_constant_sq (hb ms bs ks0 qx qy es : ℝ) (hhb : 0 < hb) (hms : 0 < ms) (hbs : 0 < bs) (hks0 : 0 < ks0)
    (hqx : 0 < qx) (hqy : 0 < qy) (hes : 0 < es) :
    (2 * ms * (bs - es) / hb ^ 2 + (ks0 + qx) ^ 2 + qy ^ 2 + (2 * ms * (bs - es) / hb ^ 2 + (ks0 - qx) ^ 2 + qy ^ 2)) / 2 = 2 * ms * (bs - es) / hb ^ 2 + qx ^ 2 + qy ^ 2 + ks0 ^ 2 := by
  ring

end EffectiveTunnelBarrierWithConservedIn
